import Mathlib

/-!
# Mean energy of dilute carriers in two-level and Gaussian densities of states

Non-interacting carriers occupy localized sites of fixed energy En, in equilibrium at inverse temperature b = 1/kT. The density of states g has mean zero and standard deviation sg. In the dilute limit the carrier energies are distributed as g(En)·exp(−b·En)/Z, where Z is the integral of the numerator over En, and the mean carrier energy is −d(ln Z)/db.

Two equally weighted levels at ±sg have Z = cosh(b·sg); a Gaussian g has Z = exp(b²·sg²/2). These expressions for Z are taken as given.

In a one-mode model of the Gaussian case, each site has a frozen distortion x, normally distributed over the sites with mean zero and standard deviation xw. The carrier energy is En = −gm·x, with coupling constant gm, so that sg = gm·xw. The parameters b, sg, xw and gm are positive.
-/

open Real

namespace MeanEnergyOfDiluteCarriersIn

/-- For the two-level partition function Z = cosh(b·sg), the mean carrier energy −d(ln Z)/db equals −sg·tanh(b·sg). -/
theorem two_level_mean_energy (b sg : ℝ) (hb : 0 < b) (hsg : 0 < sg) :
    -deriv (fun b ↦ log (cosh (b * sg))) b = (-sg) * tanh (b * sg) := by
  have hder : HasDerivAt (fun b ↦ log (cosh (b * sg))) _ b :=
    ((hasDerivAt_id' _).mul_const sg).cosh.log (by positivity)
  rw [hder.deriv]
  rw [Real.tanh_eq_sinh_div_cosh]
  field_simp

/-- The exponent −x²/(2·xw²) + b·gm·x of the Boltzmann-weighted distortion distribution equals a Gaussian exponent of the same width xw centred at x = b·gm·xw², plus the term b²·gm²·xw²/2, which is independent of x. -/
theorem occupied_distortion_exponent_complete_square (b xw gm x : ℝ) (hb : 0 < b) (hxw : 0 < xw) (hgm : 0 < gm) :
    (-x ^ 2) / (2 * xw ^ 2) + b * gm * x = (-(x - b * gm * xw ^ 2) ^ 2) / (2 * xw ^ 2) + b ^ 2 * gm ^ 2 * xw ^ 2 / 2 := by
  field_simp
  ring

/-- The exponent −En²/(2·sg²) − b·En of the Boltzmann-weighted Gaussian density of states equals a Gaussian exponent of the same width sg centred at En = −b·sg², plus the term b²·sg²/2, which is independent of En. -/
theorem carrier_energy_exponent_complete_square (b sg En : ℝ) (hb : 0 < b) (hsg : 0 < sg) :
    (-En ^ 2) / (2 * sg ^ 2) - b * En = (-(En + b * sg ^ 2) ^ 2) / (2 * sg ^ 2) + b ^ 2 * sg ^ 2 / 2 := by
  field_simp
  ring

/-- For the partition function Z = exp(b²·sg²/2) of the Gaussian density of states, the mean carrier energy −d(ln Z)/db equals −b·sg², that is, −sg²/kT. -/
theorem gaussian_mean_energy (b sg : ℝ) (hb : 0 < b) (hsg : 0 < sg) :
    -deriv (fun b ↦ log (exp (b ^ 2 * sg ^ 2 / 2))) b = (-b) * sg ^ 2 := by
  have hder : HasDerivAt (fun b ↦ log (exp (b ^ 2 * sg ^ 2 / 2))) _ b :=
    ((((hasDerivAt_id' _).fun_pow 2).mul_const (sg ^ 2)).div_const 2).exp.log (by positivity)
  rw [hder.deriv]
  field_simp
  ring

end MeanEnergyOfDiluteCarriersIn
